import Mathlib

/-!
# Friction on H in jellium: Lorentzian level density, phase shift and friction prefactor

A proton moves slowly through jellium of independent, spin-unpolarised electrons at T = 0. Its Newns-Anderson level, of energy ea, couples to a wide band and becomes a Lorentzian with energy-independent half-width D > 0 and full width Γ = 2D. EF is the Fermi energy, rho = D/(π((EF − ea)² + D²)) is the level's density of states per spin at EF, and y = (EF − ea)/D. The phase shift at EF is π/2 + arctan((EF − ea)/D). The Fermi wavenumber is kf, and n = kf³/(3π²) is the electron density, counting both spins.

The friction coefficient (drag force per velocity) per spin is taken as (ħ/4π) Tr[(dS/dz)†(dS/dz)], with S the scattering matrix and z the proton position. For rigid translation the trace is taken as 8kf²/3 times Σ_l (l+1) sin²(δ_l − δ_(l+1)), with δ_l the partial-wave phase shifts.
-/

open Real

namespace FrictionOnHInJelliumLorentzian

/-- The Lorentzian level density with half-width D equals (1/2π) Γ/((EF − ea)² + Γ²/4), where Γ = 2D is the full width. -/
theorem level_density_in_terms_of_full_width (EF ea D rho : ℝ) (hD : 0 < D) (hne : π * ((EF - ea) ^ 2 + D ^ 2) ≠ 0)
    (hne1 : 2 * π * ((EF - ea) ^ 2 + (2 * D) ^ 2 / 4) ≠ 0)
    (erho : rho = D / (π * ((EF - ea) ^ 2 + D ^ 2))) :
    rho = 2 * D / (2 * π * ((EF - ea) ^ 2 + (2 * D) ^ 2 / 4)) := by
  subst erho
  field_simp
  ring

/-- At fixed EF and D, minus the derivative of the Fermi-level phase shift with respect to the level energy ea equals π times the level density rho. -/
theorem neg_deriv_phase_shift_eq_pi_mul_level_density (EF ea D rho : ℝ) (hD : 0 < D) (hne : π * ((EF - ea) ^ 2 + D ^ 2) ≠ 0)
    (erho : rho = D / (π * ((EF - ea) ^ 2 + D ^ 2))) :
    -deriv (fun ea ↦ π / 2 + arctan ((EF - ea) / D)) ea = π * rho := by
  subst erho
  have hder : HasDerivAt (fun ea ↦ π / 2 + arctan ((EF - ea) / D)) _ ea :=
    (((hasDerivAt_id' _).const_sub EF).div_const D).arctan.const_add (π / 2)
  rw [hder.deriv]
  field_simp
  ring

/-- The friction prefactor in units of ħ, the product of the spin factor 2, the factor 1/(4π) and the trace factor 8kf²/3, equals 4πn/kf with n = kf³/(3π²). -/
theorem friction_prefactor_in_terms_of_electron_density (kf : ℝ) (hkf : 0 < kf) :
    2 * (1 / (4 * π)) * (8 * kf ^ 2 / 3) = 4 * π * (kf ^ 3 / (3 * π ^ 2)) / kf := by
  field_simp
  ring

/-- At the energy ea + yD, the Lorentzian with the full width 2D wrongly put in place of the half-width D, divided by the correct Lorentzian, equals 2(1 + y²)/(4 + y²). -/
theorem wrong_width_to_correct_level_density_ratio (ea y D : ℝ) (hD : 0 < D) (hne : D / (π * ((ea + y * D - ea) ^ 2 + D ^ 2)) ≠ 0)
    (hne1 : π * ((ea + y * D - ea) ^ 2 + (2 * D) ^ 2) ≠ 0)
    (hne2 : π * ((ea + y * D - ea) ^ 2 + D ^ 2) ≠ 0) (hne3 : 4 + y ^ 2 ≠ 0) :
    2 * D / (π * ((ea + y * D - ea) ^ 2 + (2 * D) ^ 2)) / (D / (π * ((ea + y * D - ea) ^ 2 + D ^ 2))) = 2 * (1 + y ^ 2) / (4 + y ^ 2) := by
  field_simp
  ring

end FrictionOnHInJelliumLorentzian
